import Mathlib

/-!
# Oxide growth in steam: growth rate and sensitivity to the interface reaction

An initially bare surface oxidises in steam, with one-dimensional growth. Oxidant dissolves at the oxide surface to concentration C₀, diffuses through the oxide in a quasi-steady state with diffusivity D_ox, and reacts at the interface to first order with a time-independent rate constant k. Doping enters through k alone. N is the number of oxidant molecules taken up per volume of oxide.

In the theorems, a = 2·D_ox/k is a length that shrinks as the interface reaction gets faster, b = 2·D_ox·C₀/N is the parabolic rate constant, and t is the oxidation time; all three are positive. X = (√(a² + 4bt) − a)/2 is the oxide thickness at time t, the positive root of X² + aX = bt. Both theorems take this expression as given and assume a + 2X ≠ 0.
-/

open Real

namespace OxideGrowthInSteamGrowthRate

/-- At fixed a and b, the oxide thickness X = (√(a² + 4bt) − a)/2 grows at the rate dX/dt = b/(a + 2X). -/
theorem oxide_thickness_satisfies_growth_law (a b t X : ℝ) (ha : 0 < a) (hb : 0 < b) (ht : 0 < t) (hne : a + 2 * X ≠ 0)
    (eX : X = (√(a ^ 2 + 4 * b * t) - a) / 2) :
    deriv (fun t ↦ (√(a ^ 2 + 4 * b * t) - a) / 2) t = b / (a + 2 * X) := by
  subst eX
  have hder : HasDerivAt (fun t ↦ (√(a ^ 2 + 4 * b * t) - a) / 2) _ t :=
    (((((hasDerivAt_id' _).const_mul (4 * b)).const_add (a ^ 2)).sqrt (by positivity)).sub_const a).div_const 2
  rw [hder.deriv]
  ring

/-- At fixed time t and parabolic rate constant b, the derivative of the oxide thickness with respect to the length a = 2·D_ox/k is ∂X/∂a = −X/(a + 2X). -/
theorem oxide_thickness_derivative_wrt_reaction_length (a b t X : ℝ) (ha : 0 < a) (hb : 0 < b) (ht : 0 < t) (hne : a + 2 * X ≠ 0)
    (eX : X = (√(a ^ 2 + 4 * b * t) - a) / 2) :
    deriv (fun a ↦ (√(a ^ 2 + 4 * b * t) - a) / 2) a = (-X) / (a + 2 * X) := by
  subst eX
  have hder : HasDerivAt (fun a ↦ (√(a ^ 2 + 4 * b * t) - a) / 2) _ a :=
    (((((hasDerivAt_id' _).fun_pow 2).add_const (4 * b * t)).sqrt (by positivity)).fun_sub (hasDerivAt_id' _)).div_const 2
  rw [hder.deriv]
  grind

end OxideGrowthInSteamGrowthRate
